import Mathlib

/-!
# Electrostatic load on a tensioned ribbon

A ribbon under tension is clamped at both ends of a span L and drawn by a voltage V towards a fixed electrode across a vacuum gap g. The premises are a constant tension per width T, small slopes, no bending stiffness and the parallel-plate pressure of the local gap. Here u is the local deflection towards the electrode divided by g, m is the value of u at midspan, and la is the load parameter ε₀V²L²/(2Tg³). With s the distance from midspan divided by L, the force balance is d²u/ds² = −la/(1 − u)².
-/

open Real

namespace ElectrostaticLoadOnATensionedRibbon

/-- The squared slope (du/ds)² of the ribbon, written as 2·la·(1/(1 − m) − 1/(1 − u)), has a derivative with respect to u whose half is −la/(1 − u)², the right side of the force balance. -/
theorem half_deriv_slope_sq_eq_force_balance_rhs (m u la : ℝ) (hm : 0 < m) (hu : 0 < u) (hla : 0 < la) (hne : 1 - m ≠ 0)
    (hne1 : 1 - u ≠ 0) (hne2 : (1 - u) ^ 2 ≠ 0) :
    deriv (fun u ↦ 2 * la * (1 / (1 - m) - 1 / (1 - u))) u / 2 = (-la) / (1 - u) ^ 2 := by
  have hder : HasDerivAt (fun u ↦ 2 * la * (1 / (1 - m) - 1 / (1 - u))) _ u :=
    (((hasDerivAt_const _ 1).fun_div ((hasDerivAt_id' _).const_sub 1) hne1).const_sub (1 / (1 - m))).const_mul (2 * la)
  rw [hder.deriv]
  ring

/-- If the midspan pressure acted on the whole span, the load parameter would be 8m(1 − m)². The derivative of this expression with respect to m is 8(1 − m)(1 − 3m). -/
theorem deriv_load_of_uniform_midspan_pressure (m : ℝ) (hm : 0 < m) :
    deriv (fun m ↦ 8 * m * (1 - m) ^ 2) m = 8 * (1 - m) * (1 - 3 * m) := by
  have hder : HasDerivAt (fun m ↦ 8 * m * (1 - m) ^ 2) _ m :=
    ((hasDerivAt_id' _).const_mul 8).fun_mul (((hasDerivAt_id' _).const_sub 1).fun_pow 2)
  rw [hder.deriv]
  ring

end ElectrostaticLoadOnATensionedRibbon
